import Mathlib

/-!
# Symmetrised powers in two dimensions and the Molien series of an octahedral Eg distortion

A finite group acts through matrices D(R). The characters of the symmetrised powers have the generating function S(t) = 1/det(1−tD(R)). For real orthogonal D(R), its group average, the Molien series, counts invariant polynomials by degree.

In two dimensions, l1 and l2 stand for the eigenvalues of D(R), with character χ = l1+l2 and determinant δ = l1·l2. Stwo is S(t), and Ptwo is t(dS/dt)/S, written as a sum over eigenvalues. The eigenvalues are complex with modulus 1; the theorems take l1, l2 and t as positive reals.

For the Eg distortion of an octahedron, the 48 operations of Oₕ act as 8 identities, 16 rotations by ±2π/3 and 24 reflections, with det(1−tD(R)) equal to (1−t)², 1+t+t² and 1−t² respectively. Mol is 1/[(1−t²)(1−t³)], the closed form of this distortion's Molien series.
-/

open Real

namespace SymmetrisedPowersInTwoDimensionsAnd

/-- For positive real t, l1, l2 and nonzero denominators, the sum Ptwo = l1·t/(1 − l1·t) + l2·t/(1 − l2·t) equals (χt − 2δt²)·Stwo, where Stwo = 1/(1 − χt + δt²). -/
theorem log_derivative_sum_eq_multiple_of_generating_function (t l1 l2 Ptwo Stwo : ℝ) (ht : 0 < t) (hl1 : 0 < l1) (hl2 : 0 < l2) (hne : 1 - l1 * t ≠ 0)
    (hne1 : 1 - l2 * t ≠ 0) (hne2 : 1 - (l1 + l2) * t + l1 * l2 * t ^ 2 ≠ 0)
    (ePtwo : Ptwo = l1 * t / (1 - l1 * t) + l2 * t / (1 - l2 * t))
    (eStwo : Stwo = 1 / (1 - (l1 + l2) * t + l1 * l2 * t ^ 2)) :
    Ptwo = ((l1 + l2) * t - 2 * l1 * l2 * t ^ 2) * Stwo := by
  subst eStwo ePtwo
  grind

/-- For positive real t, l1, l2 and nonzero denominators, 2 + Ptwo = (2 − χt)·Stwo, where χ = l1 + l2. -/
theorem two_add_log_derivative_sum_eq_multiple_of_generating_function (t l1 l2 Ptwo Stwo : ℝ) (ht : 0 < t) (hl1 : 0 < l1) (hl2 : 0 < l2) (hne : 1 - l1 * t ≠ 0)
    (hne1 : 1 - l2 * t ≠ 0) (hne2 : 1 - (l1 + l2) * t + l1 * l2 * t ^ 2 ≠ 0)
    (ePtwo : Ptwo = l1 * t / (1 - l1 * t) + l2 * t / (1 - l2 * t))
    (eStwo : Stwo = 1 / (1 - (l1 + l2) * t + l1 * l2 * t ^ 2)) :
    2 + Ptwo = (2 - (l1 + l2) * t) * Stwo := by
  subst eStwo ePtwo
  grind

/-- For t > 0, the numerator of the Eg Molien sum 1/(1 − t)² + 2/(1 + t + t²) + 3/(1 − t²) over the common denominator (1 − t²)(1 − t³), namely (1 + t)(1 + t + t²) + 2(1 − t)(1 − t²) + 3(1 − t³), equals 6. -/
theorem eg_molien_numerator_eq_six (t : ℝ) (ht : 0 < t) :
    (1 + t) * (1 + t + t ^ 2) + 2 * (1 - t) * (1 - t ^ 2) + 3 * (1 - t ^ 3) = 6 := by
  ring

/-- For t > 0 and nonzero denominators, the average of the identity term 1/(1 − t)², the rotation term 1/(1 + t + t²) and the reflection term 1/(1 − t²), with weights 1/6, 2/6 and 3/6, equals 1/[(1 − t²)(1 − t³)]. -/
theorem eg_molien_series_closed_form (t Mol : ℝ) (ht : 0 < t) (hne : (1 - t ^ 2) * (1 - t ^ 3) ≠ 0) (hne1 : (1 - t) ^ 2 ≠ 0)
    (hne2 : 1 - t ^ 2 ≠ 0) (eMol : Mol = 1 / ((1 - t ^ 2) * (1 - t ^ 3))) :
    (1 / (1 - t) ^ 2 + 2 / (1 + t + t ^ 2) + 3 / (1 - t ^ 2)) / 6 = Mol := by
  subst eMol
  grind

end SymmetrisedPowersInTwoDimensionsAnd
